import Mathlib

/-!
# Plasmon polaritons of a jellium sphere in a cavity mode

N electrons (charge −e, mass m) couple in the dipole approximation to one lossless cavity mode of angular frequency wc, with coupling constant lam. The mode, with coordinate q and unit mass, has potential energy (wc·q − lam·D)²/2, including the dipole self-energy; D is the electronic dipole moment along the polarization. For oscillation at angular frequency w, D denotes the dipole amplitude and qsol the mode amplitude. The mode returns the field −lam²·K·D, where K = w²/(w² − wc²).

In theorems on the jellium sphere, the confinement is taken as parabolic at all radii, with plasmon frequency w0. The coupling frequency G satisfies G² = lam²·N·e²/m, and aj is the polarizability in the cavity divided by N·e²/m. The lower and upper polariton frequencies are wm and wp; fm and fp are their oscillator strengths divided by N. The expressions for qsol, aj, wm, wp, fm and fp are hypotheses.
-/

open Real

namespace PlasmonPolaritonsOfAJelliumSphere

/-- At the amplitude qsol = wc·lam·D/(wc² − w²), with w ≠ wc, the derivative of the mode's potential energy with respect to q at fixed D equals w²·qsol. This is the force balance for oscillation at frequency w. -/
theorem mode_amplitude_balances_restoring_force (w wc lam D qsol : ℝ) (hw : 0 < w) (hwc : 0 < wc) (hlam : 0 < lam) (hD : 0 < D)
    (hne : wc ^ 2 - w ^ 2 ≠ 0) (eqsol : qsol = wc * lam * D / (wc ^ 2 - w ^ 2)) :
    deriv (fun q ↦ (wc * q - lam * D) ^ 2 / 2) qsol = w ^ 2 * qsol := by
  subst eqsol
  have hder : HasDerivAt (fun q ↦ (wc * q - lam * D) ^ 2 / 2) _ (wc * lam * D / (wc ^ 2 - w ^ 2)) :=
    ((((hasDerivAt_id' _).const_mul wc).sub_const (lam * D)).fun_pow 2).div_const 2
  rw [hder.deriv]
  grind

/-- Where the denominators are nonzero, the scaled polarizability of the jellium sphere, aj = (wc² − w²)/((w0² − w²)(wc² − w²) − G²w²), equals 1/(w0² − w² + G²K). -/
theorem jellium_polarizability_in_terms_of_kernel_factor (w wc w0 G K aj : ℝ) (hw : 0 < w) (hwc : 0 < wc) (hw0 : 0 < w0) (hG : 0 < G)
    (hne : w ^ 2 - wc ^ 2 ≠ 0)
    (hne1 : (w0 ^ 2 - w ^ 2) * (wc ^ 2 - w ^ 2) - G ^ 2 * w ^ 2 ≠ 0)
    (hne2 : w0 ^ 2 - w ^ 2 + G ^ 2 * K ≠ 0) (eK : K = w ^ 2 / (w ^ 2 - wc ^ 2))
    (eaj : aj = (wc ^ 2 - w ^ 2) / ((w0 ^ 2 - w ^ 2) * (wc ^ 2 - w ^ 2) - G ^ 2 * w ^ 2)) :
    aj = 1 / (w0 ^ 2 - w ^ 2 + G ^ 2 * K) := by
  subst eaj eK
  grind

/-- For the polariton frequencies wp, wm = [√((w0 + wc)² + G²) ± √((w0 − wc)² + G²)]/2, the strength fractions fp = (wp² − wc²)/(wp² − wm²) and fm = (wc² − wm²)/(wp² − wm²) differ by fp − fm = (w0² + G² − wc²)/(wp² − wm²). -/
theorem polariton_strength_difference (wc w0 G wm wp fm fp : ℝ) (hwc : 0 < wc) (hw0 : 0 < w0) (hG : 0 < G)
    (hne : wp ^ 2 - wm ^ 2 ≠ 0)
    (ewm : wm = (√((w0 + wc) ^ 2 + G ^ 2) - √((w0 - wc) ^ 2 + G ^ 2)) / 2)
    (ewp : wp = (√((w0 + wc) ^ 2 + G ^ 2) + √((w0 - wc) ^ 2 + G ^ 2)) / 2)
    (efm : fm = (wc ^ 2 - wm ^ 2) / (wp ^ 2 - wm ^ 2))
    (efp : fp = (wp ^ 2 - wc ^ 2) / (wp ^ 2 - wm ^ 2)) :
    fp - fm = (w0 ^ 2 + G ^ 2 - wc ^ 2) / (wp ^ 2 - wm ^ 2) := by
  subst efp efm ewp ewm
  grind

end PlasmonPolaritonsOfAJelliumSphere
